import Mathlib

/-!
# Heat current and heat noise of a ballistic channel

Two electron reservoirs, L and R, with the same chemical potential are joined by one spin-resolved channel. The electrons do not interact, cross at fixed energy and are transmitted with probability 1 at every energy. The counting time t is long, and units are such that h = k_B = 1.

fL and fR are the Fermi occupations of the reservoirs at energy E, measured from the chemical potential. T1 and T2 are the temperatures of L and R, and bL = 1/T1 and bR = 1/T2; where T appears, it is the temperature of R. Q is the heat passed from L to R during t, s is the real counting field, and y = exp(sE). Fs is the cumulant rate at s, the long-time limit of ln⟨exp(sQ)⟩/t.
-/

open Real

namespace HeatCurrentAndHeatNoiseOf

/-- At perfect transmission, the argument of the logarithm in the Levitov formula is a product of one factor for reservoir L and one for reservoir R. -/
theorem levitov_argument_factorises_at_perfect_transmission (fL fR y : ℝ) (hfL : 0 < fL) (hfR : 0 < fR) (hy : 0 < y) :
    1 + fL * (1 - fR) * (y - 1) + fR * (1 - fL) * (1 / y - 1) = (1 - fL + fL * y) * (1 - fR + fR / y) := by
  field_simp
  ring

/-- The formula for the cumulant rate gives the same value at bL − bR − s as at s, here for a positive counting field s. -/
theorem cumulant_rate_fluctuation_symmetry (bL bR s Fs : ℝ) (hbL : 0 < bL) (hbR : 0 < bR) (hs : 0 < s) (hne : bL - s ≠ 0)
    (hne1 : bL - (bL - bR - s) ≠ 0) (hne2 : bR + (bL - bR - s) ≠ 0)
    (eFs : Fs = π ^ 2 / 6 * (1 / (bL - s) + 1 / (bR + s) - 1 / bL - 1 / bR)) :
    π ^ 2 / 6 * (1 / (bL - (bL - bR - s)) + 1 / (bR + (bL - bR - s)) - 1 / bL - 1 / bR) = Fs := by
  subst eFs
  ring

/-- The derivative of the cumulant rate with respect to s at s = 0, which is the mean heat current from L to R, equals π²/6 · (1/bL² − 1/bR²). -/
theorem mean_heat_current_from_cumulant_rate (bL bR : ℝ) (hbL : 0 < bL) (hbR : 0 < bR) (hne : bL - 0 ≠ 0) (hne1 : bR + 0 ≠ 0) :
    deriv (fun s ↦ π ^ 2 / 6 * (1 / (bL - s) + 1 / (bR + s) - 1 / bL - 1 / bR)) 0 = π ^ 2 / 6 * (1 / bL ^ 2 - 1 / bR ^ 2) := by
  have hder : HasDerivAt (fun s ↦ π ^ 2 / 6 * (1 / (bL - s) + 1 / (bR + s) - 1 / bL - 1 / bR)) _ 0 :=
    (((((hasDerivAt_const _ 1).fun_div ((hasDerivAt_id' _).const_sub bL) (by positivity)).fun_add ((hasDerivAt_const _ 1).fun_div ((hasDerivAt_id' _).const_add bR) (by positivity))).sub_const (1 / bL)).sub_const (1 / bR)).const_mul (π ^ 2 / 6)
  rw [hder.deriv]
  ring

/-- The derivative of the mean heat current with respect to the temperature T1 of L, taken at the temperature T of R, is π²T/3. This is the linear thermal conductance. -/
theorem linear_thermal_conductance_from_heat_current (T : ℝ) (hT : 0 < T) :
    deriv (fun T1 ↦ π ^ 2 / 6 * (T1 ^ 2 - T ^ 2)) T = π ^ 2 * T / 3 := by
  have hder : HasDerivAt (fun T1 ↦ π ^ 2 / 6 * (T1 ^ 2 - T ^ 2)) _ T :=
    (((hasDerivAt_id' _).fun_pow 2).sub_const (T ^ 2)).const_mul (π ^ 2 / 6)
  rw [hder.deriv]
  ring

/-- The ratio of the heat noise to its equilibrium value at the mean temperature (T1 + T2)/2 is 1 plus three quarters of the squared ratio of the temperature difference to the mean temperature. -/
theorem heat_noise_ratio_to_equilibrium_at_mean_temperature (T1 T2 : ℝ) (hT1 : 0 < T1) (hT2 : 0 < T2) :
    (T1 ^ 3 + T2 ^ 3) / (2 * ((T1 + T2) / 2) ^ 3) = 1 + 3 * (T1 - T2) ^ 2 / (4 * ((T1 + T2) / 2) ^ 2) := by
  field_simp
  ring

end HeatCurrentAndHeatNoiseOf
